import Mathlib

/-!
# Magnetic and gyroscopic predissociation of a 0u⁺ level: algebraic steps for the decay rate

A 0u⁺ level of a homonuclear diatomic molecule with spinless nuclei predissociates into a 1u continuum through gyroscopic coupling and a magnetic field B. To second order, with equal radial overlaps in the final channels J′ = J, J±1, the rate's B² term is proportional to ⟨sin²θ⟩, θ being the angle between axis and field. The rate follows from the golden rule or, assuming one radial Hamiltonian for the continuum, from the outgoing flux. The theorems are algebraic steps of these routes.

Js is the level's angular momentum quantum number J, Ms its projection M on the field, XX is X = J(J+1), and S2 is 2(X+M²−1)/(4X−3), the golden-rule value of ⟨sin²θ⟩. hb is ħ, mred the nuclear reduced mass μ, and kk the fragments' asymptotic wave number k. In the comments, u is the axis unit vector and N the nuclear angular momentum in units of ħ.
-/

open Real

namespace MagneticAndGyroscopicPredissociationOfA

/-- For J > 0 and nonzero denominators, the M-independent parts of the angular weights of the channels J′ = J+1 and J′ = J−1, namely (J+1)(J+2)/((2J+1)(2J+3)) and J(J−1)/((2J−1)(2J+1)), add up to 2(X−1)/(4X−3). -/
theorem m_independent_channel_weights_sum (Js XX : ℝ) (hJs : 0 < Js) (hne : (2 * Js - 1) * (2 * Js + 1) ≠ 0)
    (hne1 : 4 * XX - 3 ≠ 0) (eXX : XX = Js * (Js + 1)) :
    (Js + 1) * (Js + 2) / ((2 * Js + 1) * (2 * Js + 3)) + Js * (Js - 1) / ((2 * Js - 1) * (2 * Js + 1)) = 2 * (XX - 1) / (4 * XX - 3) := by
  subst eXX
  grind

/-- The fragment velocity ħk/μ times the square of 2μ/(ħ²k), the magnitude of the radial Green function's prefactor, equals the outgoing-flux prefactor 4μ/(ħ³k). -/
theorem velocity_times_green_prefactor_sq_eq_flux_prefactor (kk hb mred : ℝ) (hkk : 0 < kk) (hhb : 0 < hb) (hmred : 0 < mred) :
    hb * kk / mred * (2 * mred / (hb ^ 2 * kk)) ^ 2 = 4 * mred / (hb ^ 3 * kk) := by
  field_simp
  ring

/-- The outgoing-flux prefactor 4μ/(ħ³k) equals the golden-rule factor 2π/ħ times 2μ/(πħ²k), the square of the factor that normalises the continuum wave in energy. -/
theorem flux_prefactor_eq_golden_rule_factor_times_normalisation_sq (kk hb mred : ℝ) (hkk : 0 < kk) (hhb : 0 < hb) (hmred : 0 < mred) :
    4 * mred / (hb ^ 3 * kk) = 2 * π / hb * (2 * mred / (π * hb ^ 2 * kk)) := by
  field_simp
  ring

/-- For J > 0 and nonzero denominators, the ratio of −X/3 to X²/2 + X(X−1)/2 − X²/3 equals −2/(4X−3). This ratio is the expression for the proportionality constant between the symmetric traceless tensors built from u and from N within a level J. -/
theorem axis_tensor_proportionality_ratio_simplifies (Js XX : ℝ) (hJs : 0 < Js) (hne : XX ^ 2 / 2 + XX * (XX - 1) / 2 - XX ^ 2 / 3 ≠ 0)
    (hne1 : 4 * XX - 3 ≠ 0) (eXX : XX = Js * (Js + 1)) :
    (-XX) / 3 / (XX ^ 2 / 2 + XX * (XX - 1) / 2 - XX ^ 2 / 3) = (-2) / (4 * XX - 3) := by
  subst eXX
  field_simp
  ring

/-- For J > 0 and 4X−3 ≠ 0, the expression 2/3 + 2(M²−X/3)/(4X−3) for ⟨sin²θ⟩ from the flux route equals the golden-rule expression 2(X+M²−1)/(4X−3). -/
theorem mean_sin_sq_expressions_agree (Js Ms XX S2 : ℝ) (hJs : 0 < Js) (hne : 4 * XX - 3 ≠ 0) (eXX : XX = Js * (Js + 1))
    (eS2 : S2 = 2 * (XX + Ms ^ 2 - 1) / (4 * XX - 3)) :
    2 / 3 + 2 * (Ms ^ 2 - XX / 3) / (4 * XX - 3) = S2 := by
  subst eS2 eXX
  grind

end MagneticAndGyroscopicPredissociationOfA
